import Mathlib

/-!
# Exponent derivatives of geminal kernels and radial integrals for a two-electron ion

Atomic units are used, and r is the distance between two electrons. The kernels are Kₙ = rⁿ⁻¹·exp(−g·r), with geminal exponent g, and the correlation factor is F = −exp(−g·r)/g.

A two-electron ion such as Li⁺ is modelled by the wavefunction (1 − kap·exp(−g·r))·Φ, with Φ = (z³/π)·exp(−z·(r₁ + r₂)). Here z is the orbital exponent, and r₁, r₂ are the electron–nucleus distances. The electron–electron cusp condition fixes kap = 1/(1 + 2g).

The integral Gₙ is the average of rⁿ⁻¹·exp(−lam·r) over the density Φ², where lam is the kernel's exponent. The integral Vₙ is the average of the same kernel times 1/r₁ + 1/r₂. Their closed forms in z and xi = 2z + lam are taken as given. The variables G1, G2 and V2 stand for the closed forms of G₁, G₂ and V₂.
-/

open Real

namespace ExponentDerivativesOfGeminalKernelsAnd

/-- Minus the derivative of the Yukawa kernel exp(−g·r)/r with respect to the exponent g is the Slater geminal exp(−g·r). -/
theorem neg_deriv_yukawa_kernel_eq_slater_geminal (g r : ℝ) (hg : 0 < g) (hr : 0 < r) :
    -deriv (fun g ↦ exp ((-g) * r) / r) g = exp ((-g) * r) := by
  have hder : HasDerivAt (fun g ↦ exp ((-g) * r) / r) _ g :=
    ((hasDerivAt_id' _).fun_neg.mul_const r).exp.div_const r
  rw [hder.deriv]
  field_simp

/-- Minus the derivative of the Slater geminal exp(−g·r) with respect to g is the kernel K₂ = r·exp(−g·r). -/
theorem neg_deriv_slater_geminal_eq_r_mul_geminal (g r : ℝ) (hg : 0 < g) (hr : 0 < r) :
    -deriv (fun g ↦ exp ((-g) * r)) g = r * exp ((-g) * r) := by
  have hder : HasDerivAt (fun g ↦ exp ((-g) * r)) _ g :=
    ((hasDerivAt_id' _).fun_neg.mul_const r).exp
  rw [hder.deriv]
  ring

/-- The derivative of the correlation factor F with respect to g is K₁/g² + K₂/g. -/
theorem deriv_correlation_factor_wrt_exponent (g r : ℝ) (hg : 0 < g) (hr : 0 < r) :
    deriv (fun g ↦ (-exp ((-g) * r)) / g) g = exp ((-g) * r) / g ^ 2 + r * exp ((-g) * r) / g := by
  have hder : HasDerivAt (fun g ↦ (-exp ((-g) * r)) / g) _ g :=
    ((hasDerivAt_id' _).fun_neg.mul_const r).exp.fun_neg.fun_div (hasDerivAt_id' _) (by positivity)
  rw [hder.deriv]
  field_simp
  ring

/-- The derivative of the kernel F/r with respect to g is K₀/g² + K₁/g. -/
theorem deriv_correlation_factor_div_r_wrt_exponent (g r : ℝ) (hg : 0 < g) (hr : 0 < r) :
    deriv (fun g ↦ (-exp ((-g) * r)) / g / r) g = exp ((-g) * r) / (r * g ^ 2) + exp ((-g) * r) / g := by
  have hder : HasDerivAt (fun g ↦ (-exp ((-g) * r)) / g / r) _ g :=
    (((hasDerivAt_id' _).fun_neg.mul_const r).exp.fun_neg.fun_div (hasDerivAt_id' _) (by positivity)).div_const r
  rw [hder.deriv]
  field_simp
  ring

/-- The coefficient kap = 1/(1 + 2g) set by the cusp condition has the derivative −2·kap² with respect to g. -/
theorem deriv_cusp_coefficient_wrt_exponent (g kap : ℝ) (hg : 0 < g) (ekap : kap = 1 / (1 + 2 * g)) :
    deriv (fun g ↦ 1 / (1 + 2 * g)) g = (-2) * kap ^ 2 := by
  subst ekap
  have hder : HasDerivAt (fun g ↦ 1 / (1 + 2 * g)) _ g :=
    (hasDerivAt_const _ 1).fun_div (((hasDerivAt_id' _).const_mul 2).const_add 1) (by positivity)
  rw [hder.deriv]
  field_simp
  ring

/-- Minus the derivative of the closed form of G₀ with respect to lam, at fixed z, is the closed form of G₁. -/
theorem neg_deriv_g0_eq_g1 (z lam xi G1 : ℝ) (hz : 0 < z) (hlam : 0 < lam) (exi : xi = 2 * z + lam)
    (eG1 : G1 = z ^ 3 / xi ^ 3 + 6 * z ^ 4 / xi ^ 4 + 16 * z ^ 5 / xi ^ 5) :
    -deriv (fun lam ↦ z ^ 3 / (2 * (2 * z + lam) ^ 2) + 2 * z ^ 4 / (2 * z + lam) ^ 3 + 4 * z ^ 5 / (2 * z + lam) ^ 4) lam = G1 := by
  subst eG1 exi
  have hder : HasDerivAt (fun lam ↦ z ^ 3 / (2 * (2 * z + lam) ^ 2) + 2 * z ^ 4 / (2 * z + lam) ^ 3 + 4 * z ^ 5 / (2 * z + lam) ^ 4) _ lam :=
    (((hasDerivAt_const _ (z ^ 3)).fun_div ((((hasDerivAt_id' _).const_add (2 * z)).fun_pow 2).const_mul 2) (by positivity)).fun_add ((hasDerivAt_const _ (2 * z ^ 4)).fun_div (((hasDerivAt_id' _).const_add (2 * z)).fun_pow 3) (by positivity))).fun_add ((hasDerivAt_const _ (4 * z ^ 5)).fun_div (((hasDerivAt_id' _).const_add (2 * z)).fun_pow 4) (by positivity))
  rw [hder.deriv]
  field_simp
  ring

/-- Minus the derivative of the closed form of G₁ with respect to lam, at fixed z, is the closed form of G₂. -/
theorem neg_deriv_g1_eq_g2 (z lam xi G2 : ℝ) (hz : 0 < z) (hlam : 0 < lam) (exi : xi = 2 * z + lam)
    (eG2 : G2 = 3 * z ^ 3 / xi ^ 4 + 24 * z ^ 4 / xi ^ 5 + 80 * z ^ 5 / xi ^ 6) :
    -deriv (fun lam ↦ z ^ 3 / (2 * z + lam) ^ 3 + 6 * z ^ 4 / (2 * z + lam) ^ 4 + 16 * z ^ 5 / (2 * z + lam) ^ 5) lam = G2 := by
  subst eG2 exi
  have hder : HasDerivAt (fun lam ↦ z ^ 3 / (2 * z + lam) ^ 3 + 6 * z ^ 4 / (2 * z + lam) ^ 4 + 16 * z ^ 5 / (2 * z + lam) ^ 5) _ lam :=
    (((hasDerivAt_const _ (z ^ 3)).fun_div (((hasDerivAt_id' _).const_add (2 * z)).fun_pow 3) (by positivity)).fun_add ((hasDerivAt_const _ (6 * z ^ 4)).fun_div (((hasDerivAt_id' _).const_add (2 * z)).fun_pow 4) (by positivity))).fun_add ((hasDerivAt_const _ (16 * z ^ 5)).fun_div (((hasDerivAt_id' _).const_add (2 * z)).fun_pow 5) (by positivity))
  rw [hder.deriv]
  field_simp
  ring

/-- Minus the derivative of the closed form of V₁ with respect to lam, at fixed z, is the closed form of V₂. -/
theorem neg_deriv_v1_eq_v2 (z lam xi V2 : ℝ) (hz : 0 < z) (hlam : 0 < lam) (exi : xi = 2 * z + lam)
    (eV2 : V2 = 12 * z ^ 4 / xi ^ 4 + 96 * z ^ 5 / xi ^ 5) :
    -deriv (fun lam ↦ 4 * z ^ 4 / (2 * z + lam) ^ 3 + 24 * z ^ 5 / (2 * z + lam) ^ 4) lam = V2 := by
  subst eV2 exi
  have hder : HasDerivAt (fun lam ↦ 4 * z ^ 4 / (2 * z + lam) ^ 3 + 24 * z ^ 5 / (2 * z + lam) ^ 4) _ lam :=
    ((hasDerivAt_const _ (4 * z ^ 4)).fun_div (((hasDerivAt_id' _).const_add (2 * z)).fun_pow 3) (by positivity)).fun_add ((hasDerivAt_const _ (24 * z ^ 5)).fun_div (((hasDerivAt_id' _).const_add (2 * z)).fun_pow 4) (by positivity))
  rw [hder.deriv]
  field_simp
  ring

/-- At lam = 0, where G₁ is the normalisation integral of Φ², its closed form equals 1. -/
theorem g1_at_zero_exponent_eq_one (z : ℝ) (hz : 0 < z) (hne : (2 * z + 0) ^ 3 ≠ 0) (hne1 : (2 * z + 0) ^ 4 ≠ 0)
    (hne2 : (2 * z + 0) ^ 5 ≠ 0) :
    z ^ 3 / (2 * z + 0) ^ 3 + 6 * z ^ 4 / (2 * z + 0) ^ 4 + 16 * z ^ 5 / (2 * z + 0) ^ 5 = 1 := by
  field_simp
  ring

/-- At lam = 0, where G₀ is the mean electron repulsion 1/r over Φ², its closed form equals 5z/8. -/
theorem g0_at_zero_exponent_eq_five_eighths_z (z : ℝ) (hz : 0 < z) (hne : 2 * (2 * z + 0) ^ 2 ≠ 0) (hne1 : (2 * z + 0) ^ 3 ≠ 0)
    (hne2 : (2 * z + 0) ^ 4 ≠ 0) :
    z ^ 3 / (2 * (2 * z + 0) ^ 2) + 2 * z ^ 4 / (2 * z + 0) ^ 3 + 4 * z ^ 5 / (2 * z + 0) ^ 4 = 5 * z / 8 := by
  field_simp
  ring

/-- At lam = 0, where V₁ is the mean of 1/r₁ + 1/r₂ over Φ², its closed form equals 2z. -/
theorem v1_at_zero_exponent_eq_two_z (z : ℝ) (hz : 0 < z) (hne : (2 * z + 0) ^ 3 ≠ 0) (hne1 : (2 * z + 0) ^ 4 ≠ 0) :
    4 * z ^ 4 / (2 * z + 0) ^ 3 + 24 * z ^ 5 / (2 * z + 0) ^ 4 = 2 * z := by
  field_simp
  ring

end ExponentDerivativesOfGeminalKernelsAnd
